import Mathlib

/-!
# Thomas–Fermi atom: Majorana's reduction and the charge derivative of a shifted LDA correlation energy

In a neutral Thomas–Fermi atom (atomic units), the screening function Φ of the scaled radius x obeys Φ″ = Φ^(3/2)/√x. Majorana's variables are t = (x³Φ/144)^(1/6) and uu = −xΦ′/(3t²Φ), so dt/d(ln x) = t(1−t²·uu)/2. For p = −xΦ′/Φ = 3t²·uu, the Thomas–Fermi equation reads dp/d(ln x) = p+p²−12t³. Majorana's equation is d(uu)/dt = 8(t·uu²−1)/(1−t²·uu).

For nuclear charge z, the local Wigner–Seitz radius rₛ scales as z^(−2/3). Take the correlation energy per electron to be c₀·ln(rₛ)−c₁+δ, the high-density electron-gas form shifted by a constant δ. The local density approximation (LDA) then gives E = −aa·z·ln(z)+bb·z, where aa = 2c₀/3, bb = c₀L−c₁+δ, and L is the electron average of ln(z^(2/3)·rₛ). The unshifted value c₀L−c₁ is negative (−0.0048 for the assumed c₁ = 0.047); δ is assumed large enough to make bb positive, as δ = 0.04 does.
-/

open Real

namespace ThomasFermiAtomMajoranaSReduction

/-- For positive t and uu with 1 − t²·uu ≠ 0, the chain-rule expression for dp/d(ln x), with p = 3t²·uu and Majorana's expressions inserted for d(uu)/dt and dt/d(ln x), is algebraically equal to p + p² − 12t³. -/
theorem majorana_equation_gives_thomas_fermi_identity (t uu : ℝ) (ht : 0 < t) (huu : 0 < uu) (hne : 1 - t ^ 2 * uu ≠ 0) :
    (6 * t * uu + 3 * t ^ 2 * 8 * (t * uu ^ 2 - 1) / (1 - t ^ 2 * uu)) * t * (1 - t ^ 2 * uu) / 2 = 3 * t ^ 2 * uu + (3 * t ^ 2 * uu) ^ 2 - 12 * t ^ 3 := by
  field_simp
  ring

/-- For positive z, aa and bb, the shifted two-term correlation energy E = −aa·z·ln(z) + bb·z has derivative dE/dz = E/z − aa, the energy per electron minus aa. -/
theorem shifted_correlation_energy_charge_derivative (z aa bb : ℝ) (hz : 0 < z) (haa : 0 < aa) (hbb : 0 < bb) :
    deriv (fun z ↦ (-aa) * z * log z + bb * z) z = ((-aa) * z * log z + bb * z) / z - aa := by
  have hder : HasDerivAt (fun z ↦ (-aa) * z * log z + bb * z) _ z :=
    (((hasDerivAt_id' _).const_mul (-aa)).fun_mul ((hasDerivAt_id' _).log (by positivity))).fun_add ((hasDerivAt_id' _).const_mul bb)
  rw [hder.deriv]
  field_simp
  ring

end ThomasFermiAtomMajoranaSReduction
